import Mathlib

/-!
# Width of the Si₂N₂O stability field in oxygen and nitrogen pressure

Pure condensed silicon, Si₃N₄ (A), Si₂N₂O (B) and SiO₂ (C) exchange oxygen and nitrogen with an ideal gas at temperature T. With p° = 1 bar, x = ln(p(O₂)/p°), y = ln(p(N₂)/p°) and uu = 3x/2 − y.

gA, gB, gC are standard molar formation Gibbs energies over RT; rr is ΔG/RT for SiO₂ + Si₃N₄ → 2Si₂N₂O; s counts oxygen atoms per silicon atom. fA, fB, fC, whose expressions are premises, are formation Gibbs energies per mole of silicon at the actual gas pressures, over RT. Silicon has f = 0; the phase with lowest f is stable.

uAB, uBC, uAC are the uu at which the named phases have equal f; xAB, xBC, xSB are the corresponding x at given y (S: silicon). yA is y where fA vanishes, yC where fB and fC both vanish.
-/

open Real

namespace WidthOfTheSiNO

/-- For a compound with s oxygen atoms and (4 − 2s)/3 nitrogen atoms per silicon atom, the gas-pressure terms of f equal −2y/3 − s·uu/3. -/
theorem gas_terms_in_natural_variable (x y s uu : ℝ) (euu : uu = 3 * x / 2 - y) :
    (-s) * x / 2 - (4 - 2 * s) * y / 6 = (-2) * y / 3 - s * uu / 3 := by
  subst euu
  ring

/-- The reduced Gibbs energy per mole of silicon of the oxynitride minus that of the nitride is (uAB − uu)/6, where uAB = 3gB − 2gA. -/
theorem oxynitride_minus_nitride_gibbs_energy (x y gA gB fA fB uAB uu : ℝ) (efA : fA = gA / 3 - 2 * y / 3)
    (efB : fB = gB / 2 - x / 4 - y / 2) (euAB : uAB = 3 * gB - 2 * gA)
    (euu : uu = 3 * x / 2 - y) :
    fB - fA = (uAB - uu) / 6 := by
  subst euu euAB efB efA
  ring

/-- The reduced Gibbs energy per mole of silicon of the oxide minus that of the oxynitride is (uBC − uu)/2, where uBC = 2gC − gB. -/
theorem oxide_minus_oxynitride_gibbs_energy (x y gB gC fB fC uBC uu : ℝ) (efB : fB = gB / 2 - x / 4 - y / 2) (efC : fC = gC - x)
    (euBC : uBC = 2 * gC - gB) (euu : uu = 3 * x / 2 - y) :
    fC - fB = (uBC - uu) / 2 := by
  subst euu euBC efC efB
  ring

/-- The value of uu at the oxynitride–oxide boundary minus its value at the nitride–oxynitride boundary is −2·rr. -/
theorem oxynitride_boundary_separation_in_natural_variable (gA gB gC rr uAB uBC : ℝ) (err : rr = 2 * gB - gA - gC) (euAB : uAB = 3 * gB - 2 * gA)
    (euBC : uBC = 2 * gC - gB) :
    uBC - uAB = (-2) * rr := by
  subst euBC euAB err
  ring

/-- At any fixed nitrogen pressure, ln(p(O₂)/p°) at the oxynitride–oxide boundary minus its value at the nitride–oxynitride boundary is −4·rr/3. -/
theorem oxynitride_boundary_separation_in_log_oxygen_pressure (y gA gB gC rr uAB xAB uBC xBC : ℝ) (err : rr = 2 * gB - gA - gC)
    (euAB : uAB = 3 * gB - 2 * gA) (exAB : xAB = 2 * (uAB + y) / 3)
    (euBC : uBC = 2 * gC - gB) (exBC : xBC = 2 * (uBC + y) / 3) :
    xBC - xAB = (-4) * rr / 3 := by
  subst exBC euBC exAB euAB err
  ring

/-- At any oxygen and nitrogen pressures, the reduced Gibbs energy per mole of silicon of the oxynitride minus the weighted mean of those of the nitride (weight 3/4) and the oxide (weight 1/4) is rr/4. -/
theorem oxynitride_minus_nitride_oxide_mixture_gibbs_energy (x y gA gB gC fA fB fC rr : ℝ) (efA : fA = gA / 3 - 2 * y / 3)
    (efB : fB = gB / 2 - x / 4 - y / 2) (efC : fC = gC - x) (err : rr = 2 * gB - gA - gC) :
    fB - (3 * fA + fC) / 4 = rr / 4 := by
  subst err efC efB efA
  ring

/-- The reduced Gibbs energy per mole of silicon of the oxide minus that of the nitride is 2(uAC − uu)/3, where uAC = (3gC − gA)/2. -/
theorem oxide_minus_nitride_gibbs_energy (x y gA gC fA fC uAC uu : ℝ) (efA : fA = gA / 3 - 2 * y / 3) (efC : fC = gC - x)
    (euAC : uAC = (3 * gC - gA) / 2) (euu : uu = 3 * x / 2 - y) :
    fC - fA = 2 * (uAC - uu) / 3 := by
  subst euu euAC efC efA
  ring

/-- At fixed nitrogen pressure, ln(p(O₂)/p°) at the nitride–oxynitride boundary minus its value at the silicon–oxynitride boundary is 8(y − yA)/3, where yA = gA/2. -/
theorem nitride_boundary_offset_from_silicon_boundary (y gA gB uAB xAB xSB yA : ℝ) (euAB : uAB = 3 * gB - 2 * gA)
    (exAB : xAB = 2 * (uAB + y) / 3) (exSB : xSB = 2 * gB - 2 * y) (eyA : yA = gA / 2) :
    xAB - xSB = 8 * (y - yA) / 3 := by
  subst eyA exSB exAB euAB
  ring

/-- At fixed nitrogen pressure, ln(p(O₂)/p°) at the oxynitride–oxide boundary minus its value at the silicon–oxynitride boundary is 8(y − yC)/3, where yC = gB − gC/2. -/
theorem oxide_boundary_offset_from_silicon_boundary (y gB gC uBC xBC xSB yC : ℝ) (euBC : uBC = 2 * gC - gB) (exBC : xBC = 2 * (uBC + y) / 3)
    (exSB : xSB = 2 * gB - 2 * y) (eyC : yC = gB - gC / 2) :
    xBC - xSB = 8 * (y - yC) / 3 := by
  subst eyC exSB exBC euBC
  ring

/-- The value of ln(p(N₂)/p°) at the decomposition pressure of the nitride minus its value where silicon, oxynitride and oxide have equal f is −rr/2. -/
theorem nitride_decomposition_offset_from_silicon_oxynitride_oxide_point (gA gB gC rr yA yC : ℝ) (err : rr = 2 * gB - gA - gC) (eyA : yA = gA / 2)
    (eyC : yC = gB - gC / 2) :
    yA - yC = (-rr) / 2 := by
  subst eyC eyA err
  ring

end WidthOfTheSiNO
